import Mathlib

/-!
# A radical's resonance on graphene: self-energy integrand and sums of response exponents

A radical orbital at energy ε₀ couples with matrix element V to one graphene carbon, whose local density of states is |ε|/D² within the cutoff D. Energies are measured from the Dirac point. In the self-energy integral, x is the energy E at which it is evaluated and d is a positive band energy ε.

The resonance energy Eᵣ solves Eᵣ(1 + gs·Ls) = ε₀, where gs = V²/D² and Ls = ln(D²/Eᵣ² − 1), with 0 < |Eᵣ| < D/√2 and gs < 1/4. With Ks = 2D²/(D² − Eᵣ²), the resonance weight Z obeys 1/Z = 1 + gs(Ls − Ks). The pull towards the Dirac point is s = |ε₀| − |Eᵣ|, and the unrenormalised half-width is Γ = π·gs·|Eᵣ|. The response exponents ∂ln s/∂ln p and ∂ln Γ/∂ln p, for p = V, |ε₀|, D, follow from differentiating the resonance condition and are taken as given.
-/

open Real

namespace ARadicalSResonanceOnGraphene

/-- For distinct positive energies x and d, the contributions d/(x − d) and d/(x + d) of the band states at +d and −d to the self-energy integrand add up to 2xd/(x² − d²). -/
theorem paired_band_states_self_energy_integrand (x d : ℝ) (hx : 0 < x) (hd : 0 < d) (hne : x - d ≠ 0) (hne1 : x ^ 2 - d ^ 2 ≠ 0) :
    d / (x - d) + d / (x + d) = 2 * x * d / (x ^ 2 - d ^ 2) := by
  field_simp
  ring

/-- The pull's response exponents for V, |ε₀| and D, each divided by Z, are 2, (1 + gs·Ls)(1 − Ks/Ls) and −(2 − Ks/Ls). These three expressions add up to 1 + gs(Ls − Ks), which is 1/Z. -/
theorem pull_exponents_over_weight_sum_to_inverse_weight (gs Ls Ks : ℝ) (hgs : 0 < gs) (hLs : 0 < Ls) (hKs : 0 < Ks) :
    2 + (1 + gs * Ls) * (1 - Ks / Ls) - (2 - Ks / Ls) = 1 + gs * (Ls - Ks) := by
  field_simp
  ring

/-- The half-width's response exponents for V, |ε₀| and D, each divided by Z, are 2(1 − gs·Ks), 1 + gs·Ls and −(2 − gs·Ks). These three expressions add up to 1 + gs(Ls − Ks), which is 1/Z. -/
theorem width_exponents_over_weight_sum_to_inverse_weight (gs Ls Ks : ℝ) (hgs : 0 < gs) (hLs : 0 < Ls) (hKs : 0 < Ks) :
    2 * (1 - gs * Ks) + (1 + gs * Ls) - (2 - gs * Ks) = 1 + gs * (Ls - Ks) := by
  ring

end ARadicalSResonanceOnGraphene
